import Mathlib

/-!
# Electron number on a charged island: Gaussian weights, gate envelope and charge step

A metallic island with charging energy E_C and nondegenerate levels ±(j − 1/2)δ, j = 1, 2, …, is in equilibrium with a reservoir at chemical potential zero and β = 1/(k_B T). Its excess electron number y has statistical weight proportional to exp(−[w y²/2 + u (y − g)²]), where u = βE_C, w = βδ and g is the dimensionless gate charge. The theorems take these as positive reals. With κ = u + w/2 and ν = u g/κ, the partition function is a periodic function of ν times the envelope exp(−u w g²/(2κ)) = exp(−(g/N_×)²), which defines N_×.

On a cold island (κ ≫ π) with 0 ≤ ν ≤ 1, the numbers 0 and 1 dominate, giving a mean number of approximately 1/(1 + exp(κ(1 − 2ν))). In the theorem on its slope, u stands for κ instead, and x for ν.
-/

open Real

namespace ElectronNumberOnAChargedIsland

/-- The level energy plus the charging energy in units of k_B T, w y²/2 + u (y − g)², equals κ (y − ν)² + u w g²/(2κ), with κ = u + w/2 and ν = u g/κ. -/
theorem charge_weight_exponent_completed_square (u w g y : ℝ) (hu : 0 < u) (hw : 0 < w) (hg : 0 < g) (hy : 0 < y) :
    w * y ^ 2 / 2 + u * (y - g) ^ 2 = (u + w / 2) * (y - u * g / (u + w / 2)) ^ 2 + u * w * g ^ 2 / (2 * (u + w / 2)) := by
  field_simp
  ring

/-- The two-state mean electron number 1/(1 + exp(u (1 − 2x))) has derivative u/2 with respect to x at x = 1/2. Here u is κ and x is the scaled gate charge ν. -/
theorem two_state_charge_step_slope_at_midpoint (u : ℝ) (hu : 0 < u) :
    deriv (fun x ↦ 1 / (1 + exp (u * (1 - 2 * x)))) (1 / 2) = u / 2 := by
  have hder : HasDerivAt (fun x ↦ 1 / (1 + exp (u * (1 - 2 * x)))) _ (1 / 2) :=
    (hasDerivAt_const _ 1).fun_div (((((hasDerivAt_id' _).const_mul 2).const_sub 1).const_mul u).exp.const_add 1) (by positivity)
  rw [hder.deriv]
  simp
  ring

/-- The squared gate-charge scale of the Gaussian envelope, N_×² = 2 (u + w/2)/(u w), equals 2/w + 1/u, where u = βE_C and w = βδ. -/
theorem gate_envelope_scale_squared (u w : ℝ) (hu : 0 < u) (hw : 0 < w) :
    2 * (u + w / 2) / (u * w) = 2 / w + 1 / u := by
  field_simp

end ElectronNumberOnAChargedIsland
